import Mathlib

/-!
# Electron transfer time in a pulsed two-tap range sensor: variance and offset

A range sensor splits the echo of a rectangular pulse of duration T between two consecutive gates (taps 1 and 2) of length T, subtracting an ambient sample. Counts are Poisson; variances are linearised. r is distance divided by the full range L = cT/2, sr = 1−r, n is the mean signal count and bb the mean ambient count per gate. With instantaneous collection, the range variance is L²·Wr/n².

Electrons arrive after independent random delays of mean ep·T. If no delay exceeds sr·T, the variance becomes L²·Ws/n², where Ws is Wr evaluated at r+ep.

For exponential delays, Pt = exp(−sr/ep) is the probability of a delay exceeding sr·T, kap = 1−exp(−1/ep), f1 is the signal fraction reaching tap 1, eta the fraction reaching either tap, and rho = 1−f1/eta is tap 2's share. The expressions for Wr, Ws, f1 and eta are hypotheses.
-/

open Real

namespace ElectronTransferTimeInAPulsed

/-- The numerator of the range variance for instantaneous collection, Wr = 2·bb + (n − 6·bb)·r(1 − r), is the sum of the signal term r(1 − r)·n and the ambient term 2·bb·(1 − 3r + 3r²). -/
theorem variance_numerator_eq_signal_plus_ambient (r n bb Wr : ℝ) (hr : 0 < r) (hn : 0 < n) (hbb : 0 < bb)
    (eWr : Wr = 2 * bb + (n - 6 * bb) * r * (1 - r)) :
    Wr = r * (1 - r) * n + 2 * bb * (1 - 3 * r + 3 * r ^ 2) := by
  subst eWr
  ring

/-- Shifting r to r + ep changes the numerator of the range variance by Ws − Wr = (n − 6·bb)·[ep·(1 − 2r) − ep²]. -/
theorem variance_numerator_change_under_delay (r ep n bb Wr Ws : ℝ) (hr : 0 < r) (hep : 0 < ep) (hn : 0 < n) (hbb : 0 < bb)
    (eWr : Wr = 2 * bb + (n - 6 * bb) * r * (1 - r))
    (eWs : Ws = 2 * bb + (n - 6 * bb) * (r + ep) * (1 - r - ep)) :
    Ws - Wr = (n - 6 * bb) * (ep * (1 - 2 * r) - ep ^ 2) := by
  subst eWs eWr
  ring

/-- Written about mid-range, r = 1/2, the variance numerator for instantaneous collection is Wr = [n + 2·bb + (6·bb − n)(1 − 2r)²]/4. -/
theorem variance_numerator_about_mid_range (r n bb Wr : ℝ) (hr : 0 < r) (hn : 0 < n) (hbb : 0 < bb)
    (eWr : Wr = 2 * bb + (n - 6 * bb) * r * (1 - r)) :
    Wr = (n + 2 * bb + (6 * bb - n) * (1 - 2 * r) ^ 2) / 4 := by
  subst eWr
  ring

/-- For Wr ≠ 0, the derivative of the shifted variance numerator with respect to ep at ep = 0, divided by 2·Wr, equals −2(6·bb − n)(1 − 2r)/[n + 2·bb + (6·bb − n)(1 − 2r)²]. This quotient is the first-order coefficient of ep in the relative change of the range standard deviation. -/
theorem first_order_relative_noise_coefficient (r n bb Wr : ℝ) (hr : 0 < r) (hn : 0 < n) (hbb : 0 < bb) (hne : 2 * Wr ≠ 0)
    (hne1 : n + 2 * bb + (6 * bb - n) * (1 - 2 * r) ^ 2 ≠ 0)
    (eWr : Wr = 2 * bb + (n - 6 * bb) * r * (1 - r)) :
    deriv (fun ep ↦ 2 * bb + (n - 6 * bb) * (r + ep) * (1 - r - ep)) 0 / (2 * Wr) = (-2) * (6 * bb - n) * (1 - 2 * r) / (n + 2 * bb + (6 * bb - n) * (1 - 2 * r) ^ 2) := by
  subst eWr
  have hder : HasDerivAt (fun ep ↦ 2 * bb + (n - 6 * bb) * (r + ep) * (1 - r - ep)) _ 0 :=
    ((((hasDerivAt_id' _).const_add r).const_mul (n - 6 * bb)).fun_mul ((hasDerivAt_id' _).const_sub (1 - r))).const_add (2 * bb)
  rw [hder.deriv]
  grind

/-- For exponential delays, with f1 = sr − ep·(1 − Pt) and eta = 1 − ep·kap·Pt ≠ 0, the offset of the uncorrected reading in units of the full range is rho − r = ep·(1 − Pt − kap·sr·Pt)/(1 − ep·kap·Pt). -/
theorem range_offset_for_exponential_delays (r ep sr Pt kap eta f1 rho : ℝ) (hr : 0 < r) (hep : 0 < ep) (hne : eta ≠ 0)
    (hne1 : 1 - ep * kap * Pt ≠ 0) (esr : sr = 1 - r) (ePt : Pt = exp ((-sr) / ep))
    (ekap : kap = 1 - exp ((-1) / ep)) (eeta : eta = 1 - ep * kap * Pt)
    (ef1 : f1 = sr - ep * (1 - Pt)) (erho : rho = 1 - f1 / eta) :
    rho - r = ep * (1 - Pt - kap * sr * Pt) / (1 - ep * kap * Pt) := by
  subst erho ef1 eeta ekap ePt esr
  grind

end ElectronTransferTimeInAPulsed
